import Mathlib

/-!
# The Fano profile and the slope of the resonant phase

A discrete state is coupled to one continuum, and a weak probe drives transitions into both from an outside state. The band is wide and flat, and the couplings and probe amplitudes are real constants. The transition rate, divided by the rate without the discrete state, is the Fano profile f = (q + ep)²/(1 + ep²).

Here q is the real, constant asymmetry parameter, and ep is the reduced energy ε = 2(E − E_r)/Γ, where E is the final-state energy, E_r the shifted resonance energy and Γ the full width of the resonance. In the last theorem, x is the detuning E − E_r and G is Γ. The resonant scattering phase shift is Δ = π/2 + arctan(2x/G), and a wave packet much narrower in energy than Γ is delayed by 2ħ dΔ/dE. The expressions for f and Δ are taken as given.
-/

open Real

namespace TheFanoProfileAndTheSlope

/-- At constant q, the derivative of the Fano profile with respect to the reduced energy ε is 2(q + ε)(1 − qε)/(1 + ε²)². -/
theorem fano_profile_derivative (q ep : ℝ) (hne : 1 + ep ^ 2 ≠ 0) (hne1 : (1 + ep ^ 2) ^ 2 ≠ 0) :
    deriv (fun ep ↦ (q + ep) ^ 2 / (1 + ep ^ 2)) ep = 2 * (q + ep) * (1 - q * ep) / (1 + ep ^ 2) ^ 2 := by
  have hder : HasDerivAt (fun ep ↦ (q + ep) ^ 2 / (1 + ep ^ 2)) _ ep :=
    (((hasDerivAt_id' _).const_add q).fun_pow 2).fun_div (((hasDerivAt_id' _).fun_pow 2).const_add 1) hne
  rw [hder.deriv]
  ring

/-- The Fano profile equals 1 + q² minus the term (1 − qε)²/(1 + ε²). -/
theorem fano_profile_eq_one_add_q_sq_sub_deficit (q ep : ℝ) (hne : 1 + ep ^ 2 ≠ 0) :
    (q + ep) ^ 2 / (1 + ep ^ 2) = 1 + q ^ 2 - (1 - q * ep) ^ 2 / (1 + ep ^ 2) := by
  field_simp
  ring

/-- The Fano profile is the sum of the background 1, the Lorentzian term (q² − 1)/(1 + ε²), even in ε, and the term 2qε/(1 + ε²), odd in ε. -/
theorem fano_profile_eq_background_add_even_add_odd (q ep : ℝ) (hne : 1 + ep ^ 2 ≠ 0) :
    (q + ep) ^ 2 / (1 + ep ^ 2) = 1 + (q ^ 2 - 1) / (1 + ep ^ 2) + 2 * q * ep / (1 + ep ^ 2) := by
  field_simp
  ring

/-- For a constant width Γ > 0, twice the derivative of the phase shift Δ with respect to the detuning x = E − E_r equals the Lorentzian (4/Γ)/(1 + ε²), where ε = 2x/Γ. -/
theorem twice_phase_shift_derivative_eq_lorentzian (x G : ℝ) (hG : 0 < G) (hne : 1 + (2 * x / G) ^ 2 ≠ 0) :
    2 * deriv (fun x ↦ π / 2 + arctan (2 * x / G)) x = 4 / G / (1 + (2 * x / G) ^ 2) := by
  have hder : HasDerivAt (fun x ↦ π / 2 + arctan (2 * x / G)) _ x :=
    (((hasDerivAt_id' _).const_mul 2).div_const G).arctan.const_add (π / 2)
  rw [hder.deriv]
  ring

end TheFanoProfileAndTheSlope
